import Mathlib

/-!
# Admittance of a gate capacitor with and without leakage

A gate capacitor is modelled as a constant capacitance in series with a constant contact and lead resistance. Its admittance is current over voltage.

In the first theorem the oxide does not leak. Here r is the time constant, resistance times capacitance, w is the angular frequency at which the Kramers–Kronig relation gives the real part of the admittance, and x is the angular frequency over which that relation integrates. The integrand is x times the imaginary part of the admittance at x, divided by x² − w².

In the second theorem a constant leakage resistance p bridges the capacitance q, and r is the series resistance. The variable s is the complex frequency of the impedance r + p/(1 + s·p·q), taken here at real positive values.
-/

open Real

namespace AdmittanceOfAGateCapacitorWith

/-- For x ≠ w, the Kramers–Kronig integrand of the series circuit, divided by the capacitance, splits into a term 1/(1 + r²x²) and a term w²/(x² − w²), each multiplied by 1/(1 + w²r²). -/
theorem kramers_kronig_integrand_partial_fractions (x w r : ℝ) (hx : 0 < x) (hw : 0 < w) (hr : 0 < r)
    (hne : (1 + r ^ 2 * x ^ 2) * (x ^ 2 - w ^ 2) ≠ 0) (hne1 : x ^ 2 - w ^ 2 ≠ 0) :
    x ^ 2 / ((1 + r ^ 2 * x ^ 2) * (x ^ 2 - w ^ 2)) = (1 / (1 + r ^ 2 * x ^ 2) + w ^ 2 / (x ^ 2 - w ^ 2)) / (1 + w ^ 2 * r ^ 2) := by
  field_simp
  ring

/-- The admittance of the leaky capacitor with its series resistance is the constant 1/(r + p) plus a single relaxation term with amplitude p/(r(r + p)) and time constant r·p·q/(r + p). -/
theorem leaky_capacitor_admittance_eq_constant_add_relaxation (r p q s : ℝ) (hr : 0 < r) (hp : 0 < p) (hq : 0 < q) (hs : 0 < s) :
    1 / (r + p / (1 + s * p * q)) = 1 / (r + p) + p / (r * (r + p)) * (s * r * p * q / (r + p)) / (1 + s * r * p * q / (r + p)) := by
  field_simp
  ring

end AdmittanceOfAGateCapacitorWith
